import Mathlib

/-!
# Fluorine-supply ceiling and film composition in SiO₂ etching

In each etching cycle, a film of carbon and fluorine is deposited on SiO₂ that carries no fluorine beforehand, and argon ions then remove oxide. The film is the only fluorine source, and all removed silicon leaves as SiF₄. The fluorine supply therefore sets a ceiling on the oxide thickness removed per cycle. Divided by the thickness of the deposited film, this ceiling is a·x/(mc + x·mf).

Here x is the number of fluorine atoms per carbon atom in the film, and mc and mf are the masses of one carbon and one fluorine atom. The coefficient is a = ρ_f·M_ox/(4·ρ_ox), with the mass densities ρ_f of the film and ρ_ox of the oxide, and the mass M_ox of one SiO₂ formula unit. The film thickness and both mass densities are held fixed as x varies.
-/

open Real

namespace FluorineSupplyCeilingAndFilmComposition

/-- The derivative of the ceiling per film thickness with respect to the fluorine-to-carbon ratio x is a·mc/(mc + x·mf)². -/
theorem deriv_ceiling_per_film_thickness (x a mc mf : ℝ) (hx : 0 < x) (ha : 0 < a) (hmc : 0 < mc) (hmf : 0 < mf) :
    deriv (fun x ↦ a * x / (mc + x * mf)) x = a * mc / (mc + x * mf) ^ 2 := by
  have hder : HasDerivAt (fun x ↦ a * x / (mc + x * mf)) _ x :=
    ((hasDerivAt_id' _).const_mul a).fun_div (((hasDerivAt_id' _).mul_const mf).const_add mc) (by positivity)
  rw [hder.deriv]
  ring

/-- The logarithmic sensitivity of x/(mc + x·mf), the composition factor of the ceiling, to the fluorine-to-carbon ratio x equals the carbon mass fraction of the film, mc/(mc + x·mf). -/
theorem log_sensitivity_eq_carbon_mass_fraction (x mc mf : ℝ) (hx : 0 < x) (hmc : 0 < mc) (hmf : 0 < mf) :
    x * deriv (fun x ↦ log (x / (mc + x * mf))) x = mc / (mc + x * mf) := by
  have hder : HasDerivAt (fun x ↦ log (x / (mc + x * mf))) _ x :=
    ((hasDerivAt_id' _).fun_div (((hasDerivAt_id' _).mul_const mf).const_add mc) (by positivity)).log (by positivity)
  rw [hder.deriv]
  field_simp
  ring

end FluorineSupplyCeilingAndFilmComposition
